import Mathlib

/-!
# Boundary conditions for the space-charge potential at a bevelled p⁺–n junction

A planar p⁺–n junction meets a bevelled surface. In polar coordinates (r, θ) about the corner, the n-type drift layer fills the wedge 0 < θ < b, where b is the interior angle in radians. The layer is fully depleted, with uniform donor density N and constant permittivity ε. The junction θ = 0 is held at potential ψ = 0, and no electric flux crosses the surface θ = b. The space-charge term of the potential is s r² g(θ), with s = qN/ε, q the elementary charge, and

g(θ) = [cos(2(b − θ))/cos(2b) − 1]/4.

The boundary conditions require g(0) = 0 and g′(b) = 0. Both theorems assume b > 0 and cos(2b) ≠ 0 and are written with 1 added to each side. The differentiation variable t is the polar angle θ.
-/

open Real

namespace BoundaryConditionsForTheSpaceCharge

/-- The angular profile g of the space-charge potential vanishes on the junction θ = 0, stated as 1 + g(0) = 1. -/
theorem space_charge_profile_vanishes_on_junction (b : ℝ) (hb : 0 < b) (hne : cos (2 * b) ≠ 0) :
    1 + (cos (2 * (b - 0)) / cos (2 * b) - 1) / 4 = 1 := by
  field_simp
  ring

/-- The derivative of the profile g with respect to the polar angle vanishes on the surface θ = b, stated as 1 + g′(b) = 1. This is the zero-flux condition for the space-charge term. -/
theorem space_charge_profile_derivative_vanishes_on_surface (b : ℝ) (hb : 0 < b) (hne : cos (2 * b) ≠ 0) :
    1 + deriv (fun t ↦ (cos (2 * (b - t)) / cos (2 * b) - 1) / 4) b = 1 := by
  have hder : HasDerivAt (fun t ↦ (cos (2 * (b - t)) / cos (2 * b) - 1) / 4) _ b :=
    (((((hasDerivAt_id' _).const_sub b).const_mul 2).cos.div_const (cos (2 * b))).sub_const 1).div_const 4
  rw [hder.deriv]
  norm_num

end BoundaryConditionsForTheSpaceCharge
